import Mathlib

/-!
# Recombination of donor–dangling-bond spin pairs with spin relaxation

Donor (a) and dangling-bond (b) electron spins at a silicon–oxide interface form pairs, created unpolarised, with singlet and T₀ fully mixed. Pairs dissociate at rate xd and recombine at rate xr times their singlet weight. The spins relax independently at rates xa, xb (1/T₁) towards thermal polarisations ya, yb. Abbreviations: xq = xr/4, xD = xd+xq, xG = xa+xb, xDel = (xD+xa)(xD+xb)−xq².

Among existing pairs, sa and sb are the steady-state spin polarisations off resonance, and yc is the correlation: parallel fraction minus antiparallel fraction. Off resonance, yc = (xq+xPi)/(xD+xG), where xPi is the rate at which thermal polarisation adds correlation.

The yield is the fraction of created pairs that recombine; the signal is its relative increase when microwaves saturate one spin. The signal is e0 without relaxation, and eU with relaxation at zero thermal polarisation.
-/

open Real

namespace RecombinationOfDonorDanglingBondSpin

/-- At fixed recombination and dissociation rates, the derivative of the yield xq(1−yc)/(xD−xq·yc) with respect to the correlation yc is −xq·xd/(xD−xq·yc)², wherever the denominator is nonzero. -/
theorem yield_derivative_with_respect_to_correlation (xr xd yc xq xD : ℝ) (hxr : 0 < xr) (hxd : 0 < xd) (hne : xd + xr / 4 - xr / 4 * yc ≠ 0)
    (hne1 : (xD - xq * yc) ^ 2 ≠ 0) (exq : xq = xr / 4) (exD : xD = xd + xq) :
    deriv (fun yc ↦ xr / 4 * (1 - yc) / (xd + xr / 4 - xr / 4 * yc)) yc = (-xq) * xd / (xD - xq * yc) ^ 2 := by
  subst exD exq
  have hder : HasDerivAt (fun yc ↦ xr / 4 * (1 - yc) / (xd + xr / 4 - xr / 4 * yc)) _ yc :=
    (((hasDerivAt_id' _).const_sub 1).const_mul (xr / 4)).fun_div (((hasDerivAt_id' _).const_mul (xr / 4)).const_sub (xd + xr / 4)) hne
  rw [hder.deriv]
  ring

/-- The given expressions for the polarisations sa and sb satisfy the off-resonance steady-state equation of the donor spin, (xD+xa)·sa − xq·sb = xa·ya. -/
theorem polarisations_satisfy_donor_balance (xr xd xa xb ya yb xq xD xDel sa sb : ℝ) (hxr : 0 < xr) (hxd : 0 < xd) (hxa : 0 < xa)
    (hxb : 0 < xb) (hya : 0 < ya) (hyb : 0 < yb) (hne : xDel ≠ 0) (exq : xq = xr / 4)
    (exD : xD = xd + xq) (exDel : xDel = (xD + xa) * (xD + xb) - xq ^ 2)
    (esa : sa = ((xD + xb) * xa * ya + xq * xb * yb) / xDel)
    (esb : sb = ((xD + xa) * xb * yb + xq * xa * ya) / xDel) :
    (xD + xa) * sa - xq * sb = xa * ya := by
  subst esb esa exDel exD exq
  grind

/-- The given expressions for the polarisations sa and sb satisfy the off-resonance steady-state equation of the dangling-bond spin, (xD+xb)·sb − xq·sa = xb·yb. -/
theorem polarisations_satisfy_dangling_bond_balance (xr xd xa xb ya yb xq xD xDel sa sb : ℝ) (hxr : 0 < xr) (hxd : 0 < xd) (hxa : 0 < xa)
    (hxb : 0 < xb) (hya : 0 < ya) (hyb : 0 < yb) (hne : xDel ≠ 0) (exq : xq = xr / 4)
    (exD : xD = xd + xq) (exDel : xDel = (xD + xa) * (xD + xb) - xq ^ 2)
    (esa : sa = ((xD + xb) * xa * ya + xq * xb * yb) / xDel)
    (esb : sb = ((xD + xa) * xb * yb + xq * xa * ya) / xDel) :
    (xD + xb) * sb - xq * sa = xb * yb := by
  subst esb esa exDel exD exq
  grind

/-- With the off-resonance polarisations inserted, the correlation source xa·ya·sb + xb·yb·sa equals xPi = [(2xD+xG)·xa·xb·ya·yb + xq(xa²·ya² + xb²·yb²)]/xDel. -/
theorem correlation_source_closed_form (xr xd xa xb ya yb xq xD xDel sa sb xG xPi : ℝ) (hxr : 0 < xr) (hxd : 0 < xd)
    (hxa : 0 < xa) (hxb : 0 < xb) (hya : 0 < ya) (hyb : 0 < yb) (hne : xDel ≠ 0)
    (exq : xq = xr / 4) (exD : xD = xd + xq) (exDel : xDel = (xD + xa) * (xD + xb) - xq ^ 2)
    (esa : sa = ((xD + xb) * xa * ya + xq * xb * yb) / xDel)
    (esb : sb = ((xD + xa) * xb * yb + xq * xa * ya) / xDel) (exG : xG = xa + xb)
    (exPi : xPi = ((2 * xD + xG) * xa * xb * ya * yb + xq * (xa ^ 2 * ya ^ 2 + xb ^ 2 * yb ^ 2)) / xDel) :
    xa * ya * sb + xb * yb * sa = xPi := by
  subst exPi exG esb esa exDel exD exq
  ring

/-- The product xG²·xDel exceeds (2xd+xG) times the numerator of xPi, taken with both thermal polarisations set to one, by exactly xd(xd+xG)(xa−xb)². -/
theorem identity_with_squared_relaxation_rate_difference (xr xd xa xb xq xD xDel xG : ℝ) (hxr : 0 < xr) (hxd : 0 < xd) (hxa : 0 < xa)
    (hxb : 0 < xb) (exq : xq = xr / 4) (exD : xD = xd + xq)
    (exDel : xDel = (xD + xa) * (xD + xb) - xq ^ 2) (exG : xG = xa + xb) :
    xG ^ 2 * xDel - (2 * xd + xG) * ((2 * xD + xG) * xa * xb + xq * (xa ^ 2 + xb ^ 2)) = xd * (xd + xG) * (xa - xb) ^ 2 := by
  subst exG exDel exD exq
  ring

/-- The signal at zero thermal polarisation, eU = e0·xd/(xd+xG), minus its first-order approximation e0(1−xG/xd) equals e0·xG²/[xd(xd+xG)]. -/
theorem unpolarised_signal_minus_first_order_value (xr xd xa xb e0 xG eU : ℝ) (hxr : 0 < xr) (hxd : 0 < xd) (hxa : 0 < xa) (hxb : 0 < xb)
    (ee0 : e0 = xr / (xr + 4 * xd)) (exG : xG = xa + xb) (eeU : eU = e0 * xd / (xd + xG)) :
    eU - e0 * (1 - xG / xd) = e0 * xG ^ 2 / (xd * (xd + xG)) := by
  subst eeU exG ee0
  field_simp
  ring

end RecombinationOfDonorDanglingBondSpin
